import Mathlib

/-!
# Charging gap of an isolated Kanamori shell versus filling

An isolated Kanamori shell has Ms degenerate orbitals, intraorbital repulsion Us, Hund coupling Js and interorbital repulsion Us−2Js. Ns or y is the electron number. These are treated as positive reals, written M, U, J, N in the comments.

The premises are that a level with spin S and pair pseudospin η, where η_z = (N−M)/2, has energy
½(U−5J/2)N(N−1) + ¾JN − JS(S+1) + J[η(η+1)−η_z(η_z−1)],
and that the ground state has S = ½min(N,2M−N) and η = |η_z|. Its energy E(N) is Elo for N≤M (lower branch) and Ehi for N≥M (upper branch). The charging gap is E(N+1)+E(N−1)−2E(N).

Further, js is J/U; rho is the gap at half filling (N=M) divided by the gap at other fillings; split is E(0)+E(2M)−2E(M); and meanM is the mean gap over the 2M−1 fillings 0<N<2M.
-/

open Real

namespace ChargingGapOfAnIsolatedKanamori

/-- With S = N/2 and η = (M−N)/2, the level energy reduces to the lower branch ½(U−3J)N(N−1). -/
theorem ground_energy_below_half_filling (Us Js Ms Ns Elo : ℝ) (hUs : 0 < Us) (hJs : 0 < Js) (hMs : 0 < Ms) (hNs : 0 < Ns)
    (eElo : Elo = (Us - 3 * Js) * Ns * (Ns - 1) / 2) :
    (Us - 5 * Js / 2) * Ns * (Ns - 1) / 2 + 3 * Js * Ns / 4 - Js * (Ns / 2) * (Ns / 2 + 1) + Js * ((Ms - Ns) / 2 * ((Ms - Ns) / 2 + 1) - (Ns - Ms) / 2 * ((Ns - Ms) / 2 - 1)) = Elo := by
  subst eElo
  ring

/-- With S = M−N/2 and η = (N−M)/2, the level energy reduces to the upper branch ½(U−3J)N(N−1) + (M+2)J(N−M). -/
theorem ground_energy_above_half_filling (Us Js Ms Ns Elo Ehi : ℝ) (hUs : 0 < Us) (hJs : 0 < Js) (hMs : 0 < Ms) (hNs : 0 < Ns)
    (eElo : Elo = (Us - 3 * Js) * Ns * (Ns - 1) / 2)
    (eEhi : Ehi = Elo + (Ms + 2) * Js * (Ns - Ms)) :
    (Us - 5 * Js / 2) * Ns * (Ns - 1) / 2 + 3 * Js * Ns / 4 - Js * (Ms - Ns / 2) * (Ms - Ns / 2 + 1) + Js * ((Ns - Ms) / 2 * ((Ns - Ms) / 2 + 1) - (Ns - Ms) / 2 * ((Ns - Ms) / 2 - 1)) = Ehi := by
  subst eEhi eElo
  ring

/-- With E(M+1) on the upper branch and E(M), E(M−1) on the lower branch, the charging gap at half filling is U + (M−1)J. -/
theorem gap_at_half_filling (Us Js Ms : ℝ) (hUs : 0 < Us) (hJs : 0 < Js) (hMs : 0 < Ms) :
    (Us - 3 * Js) * (Ms + 1) * (Ms + 1 - 1) / 2 + (Ms + 2) * Js * (Ms + 1 - Ms) + (Us - 3 * Js) * (Ms - 1) * (Ms - 1 - 1) / 2 - 2 * ((Us - 3 * Js) * Ms * (Ms - 1) / 2) = Us + (Ms - 1) * Js := by
  ring

/-- With all three energies on the lower branch, the charging gap is U − 3J, independent of the electron number. -/
theorem gap_below_half_filling (Us Js y : ℝ) (hUs : 0 < Us) (hJs : 0 < Js) (hy : 0 < y) :
    (Us - 3 * Js) * (y + 1) * (y + 1 - 1) / 2 + (Us - 3 * Js) * (y - 1) * (y - 1 - 1) / 2 - 2 * ((Us - 3 * Js) * y * (y - 1) / 2) = Us - 3 * Js := by
  ring

/-- With all three energies on the upper branch, the charging gap is also U − 3J. -/
theorem gap_above_half_filling (Us Js Ms y : ℝ) (hUs : 0 < Us) (hJs : 0 < Js) (hMs : 0 < Ms) (hy : 0 < y) :
    (Us - 3 * Js) * (y + 1) * (y + 1 - 1) / 2 + (Ms + 2) * Js * (y + 1 - Ms) + ((Us - 3 * Js) * (y - 1) * (y - 1 - 1) / 2 + (Ms + 2) * Js * (y - 1 - Ms)) - 2 * ((Us - 3 * Js) * y * (y - 1) / 2 + (Ms + 2) * Js * (y - Ms)) = Us - 3 * Js := by
  ring

/-- For j = J/U ≠ 1/3, the gap ratio (1+(M−1)j)/(1−3j) equals (M+2)/(3(1−3j)) − (M−1)/3. -/
theorem gap_ratio_partial_fractions (Ms js rho : ℝ) (hMs : 0 < Ms) (hjs : 0 < js) (hne : 1 - 3 * js ≠ 0)
    (hne1 : 3 * (1 - 3 * js) ≠ 0) (erho : rho = (1 + (Ms - 1) * js) / (1 - 3 * js)) :
    rho = (Ms + 2) / (3 * (1 - 3 * js)) - (Ms - 1) / 3 := by
  subst erho
  grind

/-- The derivative of the gap ratio with respect to j = J/U at j = 0 is M + 2. -/
theorem gap_ratio_slope_at_zero_coupling (Ms : ℝ) (hMs : 0 < Ms) :
    deriv (fun js ↦ (1 + (Ms - 1) * js) / (1 - 3 * js)) 0 = Ms + 2 := by
  have hder : HasDerivAt (fun js ↦ (1 + (Ms - 1) * js) / (1 - 3 * js)) _ 0 :=
    (((hasDerivAt_id' _).const_mul (Ms - 1)).const_add 1).fun_div (((hasDerivAt_id' _).const_mul 3).const_sub 1) (by positivity)
  rw [hder.deriv]
  ring

/-- At J/U = 1/(M+5), the ratio of the half-filled gap to the gap at other fillings is 2. -/
theorem gap_ratio_eq_two_at_crossover (Ms : ℝ) (hMs : 0 < Ms) (hne : 1 - 3 * (1 / (Ms + 5)) ≠ 0) :
    (1 + (Ms - 1) * (1 / (Ms + 5))) / (1 - 3 * (1 / (Ms + 5))) = 2 := by
  grind

/-- On the lower branch, the energy gained per shell by splitting into empty and half-filled shells, E(N) − (N/M)E(M), equals ½(3J−U)N(M−N). -/
theorem energy_gain_splitting_into_empty_and_half_filled (Us Js Ms Ns Elo : ℝ) (hUs : 0 < Us) (hJs : 0 < Js) (hMs : 0 < Ms) (hNs : 0 < Ns)
    (eElo : Elo = (Us - 3 * Js) * Ns * (Ns - 1) / 2) :
    Elo - Ns / Ms * ((Us - 3 * Js) * Ms * (Ms - 1) / 2) = (3 * Js - Us) * Ns * (Ms - Ns) / 2 := by
  subst eElo
  field_simp
  ring

/-- Turning two half-filled shells into one empty and one full shell costs E(0) + E(2M) − 2E(M) = M[MU − 2(M−1)J]. -/
theorem energy_cost_splitting_into_empty_and_full (Us Js Ms split : ℝ) (hUs : 0 < Us) (hJs : 0 < Js) (hMs : 0 < Ms)
    (esplit : split = (Us - 3 * Js) * 0 * (0 - 1) / 2 + ((Us - 3 * Js) * (2 * Ms) * (2 * Ms - 1) / 2 + (Ms + 2) * Js * (2 * Ms - Ms)) - 2 * ((Us - 3 * Js) * Ms * (Ms - 1) / 2)) :
    split = Ms * (Ms * Us - 2 * (Ms - 1) * Js) := by
  subst esplit
  ring

/-- For M ≠ 1, the cost of turning two half-filled shells into one empty and one full shell is zero at J = UM/(2(M−1)). -/
theorem splitting_cost_vanishes_at_threshold (Us Ms : ℝ) (hUs : 0 < Us) (hMs : 0 < Ms) (hne : 2 * (Ms - 1) ≠ 0) :
    (Us - 3 * (Us * Ms / (2 * (Ms - 1)))) * 0 * (0 - 1) / 2 + ((Us - 3 * (Us * Ms / (2 * (Ms - 1)))) * (2 * Ms) * (2 * Ms - 1) / 2 + (Ms + 2) * (Us * Ms / (2 * (Ms - 1))) * (2 * Ms - Ms)) - 2 * ((Us - 3 * (Us * Ms / (2 * (Ms - 1)))) * Ms * (Ms - 1) / 2) = 0 := by
  grind

/-- The mean of 2M−2 gaps equal to U − 3J and one gap equal to U + (M−1)J is U − 5(M−1)J/(2M−1). -/
theorem mean_gap_over_fillings (Us Js Ms meanM : ℝ) (hUs : 0 < Us) (hJs : 0 < Js) (hMs : 0 < Ms) (hne : 2 * Ms - 1 ≠ 0)
    (emeanM : meanM = Us - 5 * (Ms - 1) * Js / (2 * Ms - 1)) :
    ((2 * Ms - 2) * (Us - 3 * Js) + Us + (Ms - 1) * Js) / (2 * Ms - 1) = meanM := by
  subst emeanM
  field_simp
  ring

end ChargingGapOfAnIsolatedKanamori
